import Mathlib

/-!
# Redirection of a lucky hole over an oxide barrier: derivatives of the limiting probabilities

A hole of charge q in silicon starts from rest in a uniform field E parallel to an oxide interface, with energy-independent mean free path L. One elastic collision redirects it. Without further collisions it may cross the barrier classically, conserving energy and parallel momentum, with unchanged mass.

Here b is the barrier height, th = qEL is the energy gained over one mean free path, and z = √(b/th) is dimensionless. For isotropic redirection, the entry probability per flight has the limiting form th/(4b)·exp(−b/th) when th ≪ b. For redirection uniform in angle within the plane of the field and the interface normal, the probability is erfc(z)/2, with limiting form exp(−z²)/(2√π·z) for large z. These limiting forms are taken as given, and the theorems compute derivatives with respect to th and z; log is the natural logarithm.
-/

open Real

namespace RedirectionOfALuckyHoleOver

/-- For positive th and b, the logarithmic derivative of the limiting entry probability P = th/(4b)·exp(−b/th) with respect to th at fixed b is th·d(ln P)/d(th) = 1 + b/th. -/
theorem log_derivative_of_isotropic_limiting_probability (th b : ℝ) (hth : 0 < th) (hb : 0 < b) :
    th * deriv (fun th ↦ log (th / (4 * b) * exp ((-b) / th))) th = 1 + b / th := by
  have hder : HasDerivAt (fun th ↦ log (th / (4 * b) * exp ((-b) / th))) _ th :=
    (((hasDerivAt_id' _).div_const (4 * b)).fun_mul ((hasDerivAt_const _ (-b)).fun_div (hasDerivAt_id' _) (by positivity)).exp).log (by positivity)
  rw [hder.deriv]
  field_simp
  ring

/-- For z > 0, the limiting entry probability for in-plane redirection, exp(−z²)/(2√π·z), has the derivative −(exp(−z²)/√π)·(1 + 1/(2z²)) with respect to z. -/
theorem derivative_of_in_plane_limiting_probability (z : ℝ) (hz : 0 < z) :
    deriv (fun z ↦ exp (-z ^ 2) / (2 * √π * z)) z = (-exp (-z ^ 2)) / √π * (1 + 1 / (2 * z ^ 2)) := by
  have hder : HasDerivAt (fun z ↦ exp (-z ^ 2) / (2 * √π * z)) _ z :=
    ((hasDerivAt_id' _).fun_pow 2).fun_neg.exp.fun_div ((hasDerivAt_id' _).const_mul (2 * √π)) (by positivity)
  rw [hder.deriv]
  field_simp
  ring

end RedirectionOfALuckyHoleOver
